import Mathlib

/-!
# Heating and cooling near the peak of a line-beam anneal

A fast, uniform line beam heats the surface of a half-space with constant thermal properties. The flux is constant during the dwell time, heat flows only in depth, and nothing melts. The surface rises by DT to the peak temperature Tq, with the rise growing as the square root of time, and then cools. A thermally activated process at the surface has an Arrhenius rate with activation energy E, and A = E/k_B.

At surface temperature T, d = (Tq − T)/DT is the fractional drop below the peak, and z = (Tq²/DT)(1/T − 1/Tq) is the scaled Arrhenius exponent. The ratio r is DT/Tq, and dz is the fractional drop written as a function of z. During heating, gh is the time spent per unit z, in dwell times. During cooling, u is the time since the beam passed, in dwell times, and pu = √(1 + u) − √u is the remaining fraction of the rise DT.
-/

open Real

namespace HeatingAndCoolingNearThePeak

/-- The Arrhenius exponent relative to the peak, A(1/T − 1/Tq) at T = Tq − DT·d, equals A·DT/Tq² times d/(1 − (DT/Tq)d). -/
theorem arrhenius_exponent_from_fractional_drop (d A Tq DT : ℝ) (hd : 0 < d) (hA : 0 < A) (hTq : 0 < Tq) (hDT : 0 < DT)
    (hne : Tq - DT * d ≠ 0) (hne1 : 1 - DT / Tq * d ≠ 0) :
    A * (1 / (Tq - DT * d) - 1 / Tq) = A * DT / Tq ^ 2 * d / (1 - DT / Tq * d) := by
  field_simp
  ring

/-- During cooling, the time since the beam passed, in dwell times, is (1/pu − pu)²/4, where pu is the remaining fraction of the temperature rise. -/
theorem cooling_time_from_remaining_rise (u pu : ℝ) (hu : 0 < u) (hne : pu ≠ 0) (epu : pu = √(1 + u) - √u) :
    (1 / pu - pu) ^ 2 / 4 = u := by
  subst epu
  grind

/-- During heating, the time spent per unit of the scaled exponent z, in dwell times, is 2(1 − (1 − r)z)/(1 + rz)³. -/
theorem heating_time_per_scaled_exponent (z r dz gh : ℝ) (hz : 0 < z) (hr : 0 < r) (edz : dz = z / (1 + r * z))
    (egh : gh = 2 * (1 - dz) * deriv (fun z ↦ z / (1 + r * z)) z) :
    gh = 2 * (1 - (1 - r) * z) / (1 + r * z) ^ 3 := by
  subst egh edz
  have hder : HasDerivAt (fun z ↦ z / (1 + r * z)) _ z :=
    (hasDerivAt_id' _).fun_div (((hasDerivAt_id' _).const_mul r).const_add 1) (by positivity)
  rw [hder.deriv]
  field_simp
  ring

/-- At the peak, where z = 0, the heating time per unit of the scaled exponent is two dwell times. -/
theorem heating_time_per_scaled_exponent_at_peak (r : ℝ) (hr : 0 < r) (hne : 1 + r * 0 ≠ 0) :
    2 * (1 - 0 / (1 + r * 0)) * deriv (fun z ↦ z / (1 + r * z)) 0 = 2 := by
  have hder : HasDerivAt (fun z ↦ z / (1 + r * z)) _ 0 :=
    (hasDerivAt_id' _).fun_div (((hasDerivAt_id' _).const_mul r).const_add 1) (by positivity)
  rw [hder.deriv]
  ring

/-- At the peak, where z = 0, the derivative of the cooling time with respect to the scaled exponent z is zero. -/
theorem cooling_time_per_scaled_exponent_at_peak_eq_zero (r : ℝ) (hr : 0 < r) (hne : 1 - 0 / (1 + r * 0) ≠ 0) (hne1 : 1 + r * 0 ≠ 0) :
    deriv (fun z ↦ (1 / (1 - z / (1 + r * z)) - (1 - z / (1 + r * z))) ^ 2 / 4) 0 = 0 := by
  have hder : HasDerivAt (fun z ↦ (1 / (1 - z / (1 + r * z)) - (1 - z / (1 + r * z))) ^ 2 / 4) _ 0 :=
    ((((hasDerivAt_const _ 1).fun_div (((hasDerivAt_id' _).fun_div (((hasDerivAt_id' _).const_mul r).const_add 1) (by positivity)).const_sub 1) (by positivity)).fun_sub (((hasDerivAt_id' _).fun_div (((hasDerivAt_id' _).const_mul r).const_add 1) (by positivity)).const_sub 1)).fun_pow 2).div_const 4
  rw [hder.deriv]
  ring

end HeatingAndCoolingNearThePeak
